import Mathlib

/-!
# Transconductance and third-order intercept of a MOSFET with mobility degradation

A PMOS transistor in saturation has its source and body at a fixed supply voltage and is driven at the gate. Its drain current is law = k·w²/(1 + th·w), independent of the drain voltage. Here w > 0 is the overdrive, the source-to-gate voltage minus the magnitude of the threshold voltage. The constant k > 0 is the current factor, with the 1/2 of the square law included, and th > 0 is the coefficient that describes the fall of carrier mobility with overdrive. The derivative of the current with respect to w is the magnitude of the transconductance.

Asq is the square of the third-order input intercept amplitude, a peak gate voltage per tone for two equal tones, at the bias overdrive w. Its formula, Asq = (4/3)·(w/th)·(2 + th·w)·(1 + th·w)², is a premise.
-/

open Real

namespace TransconductanceAndThirdOrderInterceptOf

/-- The drain current equals k/th² times the sum of an expression linear in the overdrive, 1 + th·w − 2, and the reciprocal term 1/(1 + th·w). -/
theorem drain_current_eq_linear_part_add_reciprocal (w th k law : ℝ) (hw : 0 < w) (hth : 0 < th) (hk : 0 < k)
    (elaw : law = k * w ^ 2 / (1 + th * w)) :
    law = k / th ^ 2 * (1 + th * w - 2 + 1 / (1 + th * w)) := by
  subst elaw
  field_simp
  ring

/-- The derivative of the drain current with respect to the overdrive, which is the magnitude of the transconductance, is k·w·(2 + th·w)/(1 + th·w)². -/
theorem transconductance_eq_deriv_drain_current (w th k : ℝ) (hw : 0 < w) (hth : 0 < th) (hk : 0 < k) :
    deriv (fun w ↦ k * w ^ 2 / (1 + th * w)) w = k * w * (2 + th * w) / (1 + th * w) ^ 2 := by
  have hder : HasDerivAt (fun w ↦ k * w ^ 2 / (1 + th * w)) _ w :=
    (((hasDerivAt_id' _).fun_pow 2).const_mul k).fun_div (((hasDerivAt_id' _).const_mul th).const_add 1) (by positivity)
  rw [hder.deriv]
  ring

/-- With the given formula for the squared intercept amplitude, its product with the transconductance magnitude per unit of drain current is 4/(3·th)·(2 + th·w)²·(1 + th·w). -/
theorem intercept_sq_mul_transconductance_per_current (w th k Asq law : ℝ) (hw : 0 < w) (hth : 0 < th) (hk : 0 < k)
    (eAsq : Asq = 4 / 3 * w / th * (2 + th * w) * (1 + th * w) ^ 2)
    (elaw : law = k * w ^ 2 / (1 + th * w)) :
    Asq * deriv (fun w ↦ k * w ^ 2 / (1 + th * w)) w / law = 4 / (3 * th) * (2 + th * w) ^ 2 * (1 + th * w) := by
  subst elaw eAsq
  have hder : HasDerivAt (fun w ↦ k * w ^ 2 / (1 + th * w)) _ w :=
    (((hasDerivAt_id' _).fun_pow 2).const_mul k).fun_div (((hasDerivAt_id' _).const_mul th).const_add 1) (by positivity)
  rw [hder.deriv]
  field_simp
  ring

end TransconductanceAndThirdOrderInterceptOf
